import Mathlib

/-!
# Elmore delay of a bit line between current sensing and voltage sensing

A memory bit line is a uniform RC line of total resistance r and capacitance cc, without inductance or leakage, initially at its precharge level. A cell, a voltage source behind resistance p, drives it at position x = 0; a sensor of resistance q terminates it at x = 1. With Laplace variable s, z = √(s·r·cc); z, r, cc, p, q are taken real and positive. Vx and Ix are the transformed voltage (relative to precharge) and current at x, and Dz is the transformed source voltage, each divided by the transformed sensor current.

The Elmore delay, the mean time of the normalised impulse response, is taken as given: Ts = cc·(p·q+r·(p+q)/2+r²/6)/(p+q+r). TsI is its value for ideal current sensing (q = 0), and TsV its limit for voltage sensing (q → ∞). R2s is the sensor resistance giving the delay 2·TsI.
-/

open Real

namespace ElmoreDelayOfABitLine

/-- The derivative of the voltage profile with respect to the position x equals −r times the current profile Ix, which is Ohm's law along the line. -/
theorem voltage_profile_satisfies_ohms_law (x z r q Ix : ℝ) (hx : 0 < x) (hz : 0 < z) (hr : 0 < r) (hq : 0 < q)
    (eIx : Ix = cosh (z * (1 - x)) + q * z * sinh (z * (1 - x)) / r) :
    deriv (fun x ↦ q * cosh (z * (1 - x)) + r * sinh (z * (1 - x)) / z) x = (-r) * Ix := by
  subst eIx
  have hder : HasDerivAt (fun x ↦ q * cosh (z * (1 - x)) + r * sinh (z * (1 - x)) / z) _ x :=
    ((((hasDerivAt_id' _).const_sub 1).const_mul z).cosh.const_mul q).fun_add (((((hasDerivAt_id' _).const_sub 1).const_mul z).sinh.const_mul r).div_const z)
  rw [hder.deriv]
  field_simp
  ring

/-- The derivative of the current profile with respect to the position x equals −z²/r times the voltage profile Vx. Since z²/r = s·cc, this is conservation of charge in Laplace form. -/
theorem current_profile_satisfies_charge_conservation (x z r q Vx : ℝ) (hx : 0 < x) (hz : 0 < z) (hr : 0 < r) (hq : 0 < q)
    (eVx : Vx = q * cosh (z * (1 - x)) + r * sinh (z * (1 - x)) / z) :
    deriv (fun x ↦ cosh (z * (1 - x)) + q * z * sinh (z * (1 - x)) / r) x = (-z ^ 2) * Vx / r := by
  subst eVx
  have hder : HasDerivAt (fun x ↦ cosh (z * (1 - x)) + q * z * sinh (z * (1 - x)) / r) _ x :=
    (((hasDerivAt_id' _).const_sub 1).const_mul z).cosh.fun_add (((((hasDerivAt_id' _).const_sub 1).const_mul z).sinh.const_mul (q * z)).div_const r)
  rw [hder.deriv]
  field_simp
  ring

/-- At the sensor end, x = 1, the voltage profile equals the sensor resistance q times the current profile. -/
theorem profiles_satisfy_sensor_boundary_condition (z r q : ℝ) (hz : 0 < z) (hr : 0 < r) (hq : 0 < q) :
    q * cosh (z * (1 - 1)) + r * sinh (z * (1 - 1)) / z = q * (cosh (z * (1 - 1)) + q * z * sinh (z * (1 - 1)) / r) := by
  norm_num

/-- At the cell end, x = 0, the voltage profile plus the cell resistance p times the current profile equals Dz = (p + q)·cosh z + r·(sinh z)/z + p·q·z·(sinh z)/r. -/
theorem source_voltage_per_sensor_current (z r p q Dz : ℝ) (hz : 0 < z) (hr : 0 < r) (hp : 0 < p) (hq : 0 < q)
    (eDz : Dz = (p + q) * cosh z + r * sinh z / z + p * q * z * sinh z / r) :
    q * cosh (z * (1 - 0)) + r * sinh (z * (1 - 0)) / z + p * (cosh (z * (1 - 0)) + q * z * sinh (z * (1 - 0)) / r) = Dz := by
  subst eDz
  ring

/-- The delay for ideal current sensing equals r·cc/2 minus r²·cc/(3(p + r)). -/
theorem current_sensing_delay_eq_half_rc_minus_correction (r cc p TsI : ℝ) (hr : 0 < r) (hcc : 0 < cc) (hp : 0 < p)
    (eTsI : TsI = r * cc * (3 * p + r) / (6 * (p + r))) :
    TsI = r * cc / 2 - r ^ 2 * cc / (3 * (p + r)) := by
  subst eTsI
  field_simp
  ring

/-- The Elmore delay is the weighted mean of the current-sensing and voltage-sensing delays, with weight q/(p + q + r) on the voltage-sensing delay. -/
theorem delay_is_weighted_mean_of_sensing_limits (r cc p q Ts TsI TsV : ℝ) (hr : 0 < r) (hcc : 0 < cc) (hp : 0 < p) (hq : 0 < q)
    (eTs : Ts = cc * (p * q + r * (p + q) / 2 + r ^ 2 / 6) / (p + q + r))
    (eTsI : TsI = r * cc * (3 * p + r) / (6 * (p + r))) (eTsV : TsV = cc * (p + r / 2)) :
    Ts = (1 - q / (p + q + r)) * TsI + q / (p + q + r) * TsV := by
  subst eTsV eTsI eTs
  field_simp
  ring

/-- The voltage-sensing delay exceeds the current-sensing delay by cc·(p² + p·r + r²/3)/(p + r). -/
theorem voltage_minus_current_sensing_delay (r cc p TsI TsV : ℝ) (hr : 0 < r) (hcc : 0 < cc) (hp : 0 < p)
    (eTsI : TsI = r * cc * (3 * p + r) / (6 * (p + r))) (eTsV : TsV = cc * (p + r / 2)) :
    TsV - TsI = cc * (p ^ 2 + p * r + r ^ 2 / 3) / (p + r) := by
  subst eTsV eTsI
  field_simp
  ring

/-- The derivative of the Elmore delay with respect to the sensor resistance q is cc·(p² + p·r + r²/3)/(p + q + r)². -/
theorem delay_derivative_in_sensor_resistance (r cc p q : ℝ) (hr : 0 < r) (hcc : 0 < cc) (hp : 0 < p) (hq : 0 < q) :
    deriv (fun q ↦ cc * (p * q + r * (p + q) / 2 + r ^ 2 / 6) / (p + q + r)) q = cc * (p ^ 2 + p * r + r ^ 2 / 3) / (p + q + r) ^ 2 := by
  have hder : HasDerivAt (fun q ↦ cc * (p * q + r * (p + q) / 2 + r ^ 2 / 6) / (p + q + r)) _ q :=
    (((((hasDerivAt_id' _).const_mul p).fun_add ((((hasDerivAt_id' _).const_add p).const_mul r).div_const 2)).add_const (r ^ 2 / 6)).const_mul cc).fun_div (((hasDerivAt_id' _).const_add p).add_const r) (by positivity)
  rw [hder.deriv]
  ring

/-- When the sensor resistance equals p + r, the sum of the cell and line resistances, the Elmore delay is halfway between the current-sensing and voltage-sensing delays. -/
theorem delay_halfway_when_sensor_matches_cell_plus_line (r cc p TsI TsV : ℝ) (hr : 0 < r) (hcc : 0 < cc) (hp : 0 < p)
    (eTsI : TsI = r * cc * (3 * p + r) / (6 * (p + r))) (eTsV : TsV = cc * (p + r / 2)) :
    cc * (p * (p + r) + r * (p + (p + r)) / 2 + r ^ 2 / 6) / (p + (p + r) + r) = (TsV + TsI) / 2 := by
  subst eTsV eTsI
  field_simp
  ring

/-- The voltage-sensing delay exceeds three times the current-sensing delay by cc·p²/(p + r). -/
theorem voltage_minus_thrice_current_sensing_delay (r cc p TsI TsV : ℝ) (hr : 0 < r) (hcc : 0 < cc) (hp : 0 < p)
    (eTsI : TsI = r * cc * (3 * p + r) / (6 * (p + r))) (eTsV : TsV = cc * (p + r / 2)) :
    TsV - 3 * TsI = cc * p ^ 2 / (p + r) := by
  subst eTsV eTsI
  field_simp
  ring

/-- At the sensor resistance R2s = r·(p + r)·(3p + r)/(6p² + 3p·r + r²), the Elmore delay is twice the delay for ideal current sensing. -/
theorem sensor_resistance_doubling_current_sensing_delay (r cc p R2s TsI : ℝ) (hr : 0 < r) (hcc : 0 < cc) (hp : 0 < p)
    (eR2s : R2s = r * (p + r) * (3 * p + r) / (6 * p ^ 2 + 3 * p * r + r ^ 2))
    (eTsI : TsI = r * cc * (3 * p + r) / (6 * (p + r))) :
    cc * (p * R2s + r * (p + R2s) / 2 + r ^ 2 / 6) / (p + R2s + r) = 2 * TsI := by
  subst eTsI eR2s
  field_simp
  ring

end ElmoreDelayOfABitLine
